import Mathlib

/-!
# Polarisability of two coupled point-polarisable sites and the polarisation catastrophe

Two fixed sites a distance r apart carry isotropic, linear point polarisabilities, with volumes aA and aB. In a static, uniform field each induced dipole also polarises the other site. Put Ss = aA + aB (the additive polarisability), gs = √(aA·aB), the coupling x = 2·gs/r³ and the likeness eta = 2·gs/Ss, which is 1 for equal sites.

The pair's polarisabilities along and across its axis, divided by Ss, are fpar = (1 + eta·x)/(1 − x²) and fperp = (1 − eta·x/2)/(1 − x²/4). These solutions of the induction equations are taken as premises. The pair is stable for x < 1. The polarisation catastrophe is the pole of fpar at x = 1, at the distance r_c = (2·gs)^(1/3).

For equal sites, av is each site's polarisability volume and aeq = 2·av/(1 − 2·av/r³) is the pair's axial polarisability.
-/

open Real

namespace PolarisabilityOfTwoCoupledPointPolarisable

/-- The derivative of 1/r with respect to r, divided by r, equals −1/r³, the transverse eigenvalue of the dipole coupling tensor. -/
theorem transverse_dipole_coupling_from_inverse_distance (r : ℝ) (hr : 0 < r) :
    deriv (fun r ↦ 1 / r) r / r = (-1) / r ^ 3 := by
  have hder : HasDerivAt (fun r ↦ 1 / r) _ r :=
    (hasDerivAt_const _ 1).fun_div (hasDerivAt_id' _) (by positivity)
  rw [hder.deriv]
  ring

/-- The reduced axial polarisability is the sum of an in-phase term with weight (1 + eta)/2 and denominator 1 − x, and an antiphase term with weight (1 − eta)/2 and denominator 1 + x. -/
theorem axial_polarisability_partial_fractions (x eta fpar : ℝ) (hx : 0 < x) (heta : 0 < eta) (hne : 1 - x ^ 2 ≠ 0)
    (hne1 : 2 * (1 - x) ≠ 0) (efpar : fpar = (1 + eta * x) / (1 - x ^ 2)) :
    fpar = (1 + eta) / (2 * (1 - x)) + (1 - eta) / (2 * (1 + x)) := by
  subst efpar
  grind

/-- The reduced transverse polarisability is the sum of an in-phase term with weight (1 + eta)/2 and denominator 1 + x/2, and an antiphase term with weight (1 − eta)/2 and denominator 1 − x/2. -/
theorem transverse_polarisability_partial_fractions (x eta fperp : ℝ) (hx : 0 < x) (heta : 0 < eta) (hne : 1 - x ^ 2 / 4 ≠ 0)
    (hne1 : 2 * (1 - x / 2) ≠ 0) (efperp : fperp = (1 - eta * x / 2) / (1 - x ^ 2 / 4)) :
    fperp = (1 + eta) / (2 * (1 + x / 2)) + (1 - eta) / (2 * (1 - x / 2)) := by
  subst efperp
  grind

/-- The term Ss·3·eta·x/2, which leads the polarisability anisotropy at large distance, equals 6·aA·aB/r³. -/
theorem leading_anisotropy_term_in_site_volumes (aA aB r Ss gs : ℝ) (haA : 0 < aA) (haB : 0 < aB) (hr : 0 < r) (eSs : Ss = aA + aB)
    (egs : gs = √(aA * aB)) :
    Ss * 3 * (2 * gs / Ss) * (2 * gs / r ^ 3) / 2 = 6 * aA * aB / r ^ 3 := by
  subst egs eSs
  field_simp
  rw [Real.sq_sqrt (by positivity)]
  ring

/-- The first-order value 1 + eta·x falls short of the reduced axial polarisability by the fraction x², whatever the likeness eta. -/
theorem first_order_axial_value_relative_shortfall_eq_coupling_sq (x eta fpar : ℝ) (hx : 0 < x) (heta : 0 < eta) (hne : 1 - x ^ 2 ≠ 0) (hne1 : fpar ≠ 0)
    (efpar : fpar = (1 + eta * x) / (1 - x ^ 2)) :
    1 - (1 + eta * x) / fpar = x ^ 2 := by
  subst efpar
  field_simp
  ring

/-- With δ = (r − r_c)/r_c and y = 1 + δ, the expression y³(y³ + eta)/(1 + y + y² + y³ + y⁴ + y⁵), which is δ·fpar with the factor δ cancelled, takes the value (1 + eta)/6 at δ = 0. -/
theorem axial_pole_amplitude_expression_at_catastrophe (eta : ℝ) (heta : 0 < eta)
    (hne : 1 + (1 + 0) + (1 + 0) ^ 2 + (1 + 0) ^ 3 + (1 + 0) ^ 4 + (1 + 0) ^ 5 ≠ 0) :
    (1 + 0) ^ 3 * ((1 + 0) ^ 3 + eta) / (1 + (1 + 0) + (1 + 0) ^ 2 + (1 + 0) ^ 3 + (1 + 0) ^ 4 + (1 + 0) ^ 5) = (1 + eta) / 6 := by
  ring

/-- At the catastrophe, x = 1, the reduced transverse polarisability has the finite value (4 − 2·eta)/3. -/
theorem transverse_polarisability_at_catastrophe (eta : ℝ) (heta : 0 < eta) (hne : 1 - 1 ^ 2 / 4 ≠ 0) :
    (1 - eta * 1 / 2) / (1 - 1 ^ 2 / 4) = (4 - 2 * eta) / 3 := by
  ring

/-- For equal sites of fixed volume av, the logarithmic derivative of the axial polarisability with respect to the distance, (r/aeq)·d(aeq)/dr, equals −3x/(1 − x), where x = 2·av/r³. -/
theorem equal_sites_axial_log_derivative_in_distance (r av aeq : ℝ) (hr : 0 < r) (hav : 0 < av) (hne : 1 - 2 * av / r ^ 3 ≠ 0)
    (hne1 : aeq ≠ 0) (eaeq : aeq = 2 * av / (1 - 2 * av / r ^ 3)) :
    r * deriv (fun r ↦ 2 * av / (1 - 2 * av / r ^ 3)) r / aeq = (-3) * (2 * av / r ^ 3) / (1 - 2 * av / r ^ 3) := by
  subst eaeq
  have hder : HasDerivAt (fun r ↦ 2 * av / (1 - 2 * av / r ^ 3)) _ r :=
    (hasDerivAt_const _ (2 * av)).fun_div (((hasDerivAt_const _ (2 * av)).fun_div ((hasDerivAt_id' _).fun_pow 3) (by positivity)).const_sub 1) hne
  rw [hder.deriv]
  field_simp
  ring

/-- For equal sites (eta = 1) and x ≠ 2, the antiphase factor 1 − x/2 cancels and the reduced transverse polarisability equals 1/(1 + x/2). -/
theorem equal_sites_transverse_antiphase_pole_cancels (x : ℝ) (hx : 0 < x) (hne : 1 - x ^ 2 / 4 ≠ 0) :
    (1 - 1 * x / 2) / (1 - x ^ 2 / 4) = 1 / (1 + x / 2) := by
  grind

/-- The relative departure of the axial polarisability from the additive value, fpar − 1, equals x(eta + x)/(1 − x²). -/
theorem axial_departure_from_additivity (x eta fpar : ℝ) (hx : 0 < x) (heta : 0 < eta) (hne : 1 - x ^ 2 ≠ 0)
    (efpar : fpar = (1 + eta * x) / (1 - x ^ 2)) :
    fpar - 1 = x * (eta + x) / (1 - x ^ 2) := by
  subst efpar
  field_simp
  ring

/-- The relative departure of the transverse polarisability from the additive value, fperp − 1, equals x(x − 2·eta)/(4 − x²). -/
theorem transverse_departure_from_additivity (x eta fperp : ℝ) (hx : 0 < x) (heta : 0 < eta) (hne : 1 - x ^ 2 / 4 ≠ 0)
    (hne1 : 4 - x ^ 2 ≠ 0) (efperp : fperp = (1 - eta * x / 2) / (1 - x ^ 2 / 4)) :
    fperp - 1 = x * (x - 2 * eta) / (4 - x ^ 2) := by
  subst efperp
  field_simp
  ring

end PolarisabilityOfTwoCoupledPointPolarisable
